import Mathlib

/-!
# Specimen transparency of a powder layer of finite thickness

A flat, homogeneous powder layer of thickness ts and linear attenuation coefficient ms diffracts in symmetric reflection, with single scattering and no refraction. Source and detector stand at distance Rs from the goniometer axis, which lies in the front surface, and at angle th to that surface. A grain's offset along the surface in the diffraction plane is x; its depth z is 0 in the first theorem. The Bragg angle θ has sine sn and cosine cs.

Depth z has weight exp(−2·ms·z/sn). With the reduced thickness w = 2·ms·ts/sn and qs = exp(−w), the weight's zeroth and first moments in reduced depth are M₀ = 1 − qs and M₁ = 1 − (1 + w)·qs. On the 2θ scale the line's centroid shift is −δ·M₁/M₀, where δ = sn·cs/(ms·Rs). For a thin layer (w ≪ 1) its variance is approximately δ²·w²/12.
-/

open Real

namespace SpecimenTransparencyOfAPowderLayer

/-- For a grain in the front surface, the derivative of the scattering angle with respect to the offset x along the surface vanishes at x = 0. -/
theorem scattering_angle_stationary_in_surface_offset (Rs th : ℝ) (hRs : 0 < Rs) (hth : 0 < th) (hne : Rs * cos th + 0 ≠ 0)
    (hne1 : Rs * cos th - 0 ≠ 0) :
    deriv (fun x ↦ arctan ((Rs * sin th + 0) / (Rs * cos th + x)) + arctan ((Rs * sin th + 0) / (Rs * cos th - x))) 0 = 0 := by
  have hder : HasDerivAt (fun x ↦ arctan ((Rs * sin th + 0) / (Rs * cos th + x)) + arctan ((Rs * sin th + 0) / (Rs * cos th - x))) _ 0 :=
    ((hasDerivAt_const _ (Rs * sin th + 0)).fun_div ((hasDerivAt_id' _).const_add (Rs * cos th)) (by positivity)).arctan.fun_add ((hasDerivAt_const _ (Rs * sin th + 0)).fun_div ((hasDerivAt_id' _).const_sub (Rs * cos th)) (by positivity)).arctan
  rw [hder.deriv]
  ring

/-- The derivative of the centroid factor M₁/M₀ with respect to qs, taken as an independent variable with w held fixed, equals −w at qs = 0. -/
theorem centroid_factor_first_order_coefficient (w : ℝ) (hw : 0 < w) :
    deriv (fun qs ↦ (1 - (1 + w) * qs) / (1 - qs)) 0 = -w := by
  have hder : HasDerivAt (fun qs ↦ (1 - (1 + w) * qs) / (1 - qs)) _ 0 :=
    (((hasDerivAt_id' _).const_mul (1 + w)).const_sub 1).fun_div ((hasDerivAt_id' _).const_sub 1) (by positivity)
  rw [hder.deriv]
  ring

/-- The thin-layer expression δ²·w²/12 for the variance equals ts²·cos²θ/(3·Rs²), which does not contain the attenuation coefficient. -/
theorem thin_layer_variance_independent_of_attenuation (Rs ms ts sn cs : ℝ) (hRs : 0 < Rs) (hms : 0 < ms) (hts : 0 < ts) (hsn : 0 < sn)
    (hcs : 0 < cs) :
    (sn * cs / (ms * Rs)) ^ 2 * (2 * ms * ts / sn) ^ 2 / 12 = ts ^ 2 * cs ^ 2 / (3 * Rs ^ 2) := by
  field_simp
  ring

end SpecimenTransparencyOfAPowderLayer
